import Mathlib

/-!
# Apparent activation energy of proton transfer in a trimethylaluminium adduct

Trimethylaluminium molecules arrive at a surface hydroxyl at mean rate n. An arrival at a bare hydroxyl becomes an adduct with probability f; all other arrivals return to the gas. The adduct desorbs with rate constant u·exp(−z/(g·y)) or irreversibly transfers the hydroxyl's proton, releasing methane, with rate constant v·exp(−w/(g·y)). Here y is the absolute temperature of surface and gas, g the gas constant, u and v the prefactors, and z and w the molar activation energies. After proton transfer a bare hydroxyl replaces the site at once, and the site is in a steady state. The reaction probability counts proton transfers per arrival of any kind. The apparent activation energy of a quantity X is g·y²·d(ln X)/dy. For an ideal gas at fixed precursor pressure, the arrival rate is proportional to 1/√y.
-/

open Real

namespace ApparentActivationEnergyOfProtonTransfer

/-- At fixed arrival rate n, the apparent activation energy of the reaction probability per arrival of any kind is w minus a quotient. Its numerator is the sum of the desorption and proton-transfer rate constants, each multiplied by its activation energy, and its denominator is the sum of the two rate constants and n·f. -/
theorem apparent_activation_energy_of_reaction_probability_per_arrival (g y u v w z f n : ℝ) (hg : 0 < g) (hy : 0 < y) (hu : 0 < u) (hv : 0 < v) (hw : 0 < w)
    (hz : 0 < z) (hf : 0 < f) (hn : 0 < n) :
    g * y ^ 2 * deriv (fun y ↦ log (f * v * exp ((-w) / (g * y)) / (u * exp ((-z) / (g * y)) + v * exp ((-w) / (g * y)) + n * f))) y = w - (u * z * exp ((-z) / (g * y)) + v * w * exp ((-w) / (g * y))) / (u * exp ((-z) / (g * y)) + v * exp ((-w) / (g * y)) + n * f) := by
  have hder : HasDerivAt (fun y ↦ log (f * v * exp ((-w) / (g * y)) / (u * exp ((-z) / (g * y)) + v * exp ((-w) / (g * y)) + n * f))) _ y :=
    ((((hasDerivAt_const _ (-w)).fun_div ((hasDerivAt_id' _).const_mul g) (by positivity)).exp.const_mul (f * v)).fun_div (((((hasDerivAt_const _ (-z)).fun_div ((hasDerivAt_id' _).const_mul g) (by positivity)).exp.const_mul u).fun_add (((hasDerivAt_const _ (-w)).fun_div ((hasDerivAt_id' _).const_mul g) (by positivity)).exp.const_mul v)).add_const (n * f)) (by positivity)).log (by positivity)
  rw [hder.deriv]
  field_simp
  ring

/-- The factor 1/√y, which gives the temperature dependence of the arrival rate at fixed pressure, has the apparent activation energy −g·y/2. -/
theorem apparent_activation_energy_of_inverse_sqrt_temperature (g y : ℝ) (hg : 0 < g) (hy : 0 < y) :
    g * y ^ 2 * deriv (fun y ↦ log (1 / √y)) y = (-g) * y / 2 := by
  have hder : HasDerivAt (fun y ↦ log (1 / √y)) _ y :=
    ((hasDerivAt_const _ 1).fun_div ((hasDerivAt_id' _).sqrt (by positivity)) (by positivity)).log (by positivity)
  rw [hder.deriv]
  field_simp
  rw [Real.sq_sqrt (by positivity)]
  ring

end ApparentActivationEnergyOfProtonTransfer
